import Mathlib

/-!
# Deal–Grove oxidation of silicon: growth rate and sensitivities of the oxide thickness

A planar oxide grows on silicon from zero thickness, with constant coefficients. The oxidant has concentration cz at the outer surface, crosses the thickness x in a quasi-steady state with diffusivity Dd, and is consumed with flux kap·cs at the interface, where its concentration is cs. Unit oxide volume takes up nn oxidant molecules.

The parabolic constant is b = 2·Dd·cz/nn, the linear constant is kk = kap·cz/nn, and a = b/kk = 2·Dd/kap is a length. The thickness xs at time tt is the positive root of xs²/b + xs/kk = tt.

To determine b and kk, wafers are measured at two thicknesses, x and a fixed larger xm, with independent Gaussian errors of equal variance. The determinant of the Fisher matrix for (ln b, ln kk) then depends on x through the square of x(xm − x)/(2x + a).
-/

open Real

namespace DealGroveOxidationOfSiliconGrowth

/-- With the interface concentration cs = Dd·cz/(Dd + kap·x), the diffusive flux through the oxide, Dd·(cz − cs)/x, equals the reaction flux kap·cs. -/
theorem interface_concentration_satisfies_flux_balance (x Dd kap cz cs : ℝ) (hx : 0 < x) (hDd : 0 < Dd) (hkap : 0 < kap) (hcz : 0 < cz)
    (ecs : cs = Dd * cz / (Dd + kap * x)) :
    Dd * (cz - cs) / x = kap * cs := by
  subst ecs
  field_simp
  ring

/-- With the interface concentration cs = Dd·cz/(Dd + kap·x), the growth rate kap·cs/nn equals b/(2x + a), where b = 2·Dd·cz/nn and a = 2·Dd/kap. -/
theorem growth_rate_has_deal_grove_form (x Dd kap cz nn cs : ℝ) (hx : 0 < x) (hDd : 0 < Dd) (hkap : 0 < kap) (hcz : 0 < cz)
    (hnn : 0 < nn) (ecs : cs = Dd * cz / (Dd + kap * x)) :
    kap * cs / nn = 2 * Dd * cz / nn / (2 * x + 2 * Dd / kap) := by
  subst ecs
  field_simp
  ring

/-- At fixed time and fixed linear constant kk, the sensitivity b·∂xs/∂b of the thickness to ln b equals xs²/(2·xs + b/kk). -/
theorem thickness_sensitivity_to_log_parabolic_constant (b kk tt xs : ℝ) (hb : 0 < b) (hkk : 0 < kk) (htt : 0 < tt) (hne : 2 * xs + b / kk ≠ 0)
    (exs : xs = (√((b / kk) ^ 2 + 4 * b * tt) - b / kk) / 2) :
    b * deriv (fun b ↦ (√((b / kk) ^ 2 + 4 * b * tt) - b / kk) / 2) b = xs ^ 2 / (2 * xs + b / kk) := by
  subst exs
  have hder : HasDerivAt (fun b ↦ (√((b / kk) ^ 2 + 4 * b * tt) - b / kk) / 2) _ b :=
    ((((((hasDerivAt_id' _).div_const kk).fun_pow 2).fun_add (((hasDerivAt_id' _).const_mul 4).mul_const tt)).sqrt (by positivity)).fun_sub ((hasDerivAt_id' _).div_const kk)).div_const 2
  rw [hder.deriv]
  grind

/-- At fixed time and fixed parabolic constant b, the sensitivity kk·∂xs/∂kk of the thickness to ln kk equals (b/kk)·xs/(2·xs + b/kk). -/
theorem thickness_sensitivity_to_log_linear_constant (b kk tt xs : ℝ) (hb : 0 < b) (hkk : 0 < kk) (htt : 0 < tt) (hne : 2 * xs + b / kk ≠ 0)
    (exs : xs = (√((b / kk) ^ 2 + 4 * b * tt) - b / kk) / 2) :
    kk * deriv (fun kk ↦ (√((b / kk) ^ 2 + 4 * b * tt) - b / kk) / 2) kk = b / kk * xs / (2 * xs + b / kk) := by
  subst exs
  have hder : HasDerivAt (fun kk ↦ (√((b / kk) ^ 2 + 4 * b * tt) - b / kk) / 2) _ kk :=
    ((((((hasDerivAt_const _ b).fun_div (hasDerivAt_id' _) (by positivity)).fun_pow 2).add_const (4 * b * tt)).sqrt (by positivity)).fun_sub ((hasDerivAt_const _ b).fun_div (hasDerivAt_id' _) (by positivity))).div_const 2
  rw [hder.deriv]
  grind

/-- At fixed a and xm, the derivative of the factor x(xm − x)/(2x + a) with respect to the thickness x is (a·xm − 2a·x − 2x²)/(2x + a)². -/
theorem derivative_of_fisher_determinant_factor (x a xm : ℝ) (hx : 0 < x) (ha : 0 < a) (hxm : 0 < xm) :
    deriv (fun x ↦ x * (xm - x) / (2 * x + a)) x = (a * xm - 2 * a * x - 2 * x ^ 2) / (2 * x + a) ^ 2 := by
  have hder : HasDerivAt (fun x ↦ x * (xm - x) / (2 * x + a)) _ x :=
    ((hasDerivAt_id' _).fun_mul ((hasDerivAt_id' _).const_sub xm)).fun_div (((hasDerivAt_id' _).const_mul 2).add_const a) (by positivity)
  rw [hder.deriv]
  ring

end DealGroveOxidationOfSiliconGrowth
